import Mathlib

/-!
# The Keesom interaction: free energy, mean energy, entropy term and mean force

Two rigid, non-polarisable molecules with point dipoles μ₁, μ₂ rotate classically in vacuum at separation rs, in equilibrium at temperature Ts; kk is Boltzmann's constant. The dipole energy scale is es = μ₁μ₂/(4πε₀·rs³), and the coupling is x = es/(kk·Ts).

The orientational average Z of the Boltzmann factor is the integral of sinh(x·sv)/(x·sv) over c from 0 to 1, where sv = √(1 + 3c²) and c is the cosine of the angle between dipole 1 and the intermolecular axis. The free energy is w = −kk·Ts·ln Z. For weak coupling, the truncation ln Z ≈ x²/3 − 7x⁴/450 is taken as given. Its first term yields the Keesom free energy w_K = −kk·Ts·x²/3 = −Cs/rs⁶, with Cs = μ₁²μ₂²/(3(4πε₀)²·kk·Ts). The mean energy is E = −Ts²·∂(w/Ts)/∂Ts, and the entropy change from infinite separation is ΔS = −∂w/∂Ts. All variables in the theorems are positive.
-/

open Real

namespace TheKeesomInteractionFreeEnergyMean

/-- The truncated free energy −kk·Ts·(x²/3 − 7x⁴/450) equals the Keesom free energy −kk·Ts·x²/3 times the factor 1 − 7x²/150. -/
theorem truncated_free_energy_eq_keesom_times_correction (x kk Ts : ℝ) (hx : 0 < x) (hkk : 0 < kk) (hTs : 0 < Ts) :
    (-kk) * Ts * (x ^ 2 / 3 - 7 * x ^ 4 / 450) = (-kk) * Ts * x ^ 2 / 3 * (1 - 7 * x ^ 2 / 150) := by
  ring

/-- At fixed sv, applying x·d/dx to sinh(x·sv)/(x·sv), the integrand of Z, gives cosh(x·sv) − sinh(x·sv)/(x·sv). -/
theorem coupling_derivative_of_partition_integrand (x sv : ℝ) (hx : 0 < x) (hsv : 0 < sv) :
    x * deriv (fun x ↦ sinh (x * sv) / (x * sv)) x = cosh (x * sv) - sinh (x * sv) / (x * sv) := by
  have hder : HasDerivAt (fun x ↦ sinh (x * sv) / (x * sv)) _ x :=
    ((hasDerivAt_id' _).mul_const sv).sinh.fun_div ((hasDerivAt_id' _).mul_const sv) (by positivity)
  rw [hder.deriv]
  field_simp

/-- For the truncated free energy w, the mean energy −Ts²·∂(w/Ts)/∂Ts at fixed es equals −2·es²/(3·kk·Ts), which is 2w_K, times the factor 1 − 7x²/75, where x = es/(kk·Ts). -/
theorem mean_energy_from_truncated_free_energy (kk Ts es : ℝ) (hkk : 0 < kk) (hTs : 0 < Ts) (hes : 0 < es) :
    (-Ts ^ 2) * deriv (fun Ts ↦ (-kk) * ((es / (kk * Ts)) ^ 2 / 3 - 7 * (es / (kk * Ts)) ^ 4 / 450)) Ts = (-2) * es ^ 2 / (3 * kk * Ts) * (1 - 7 * (es / (kk * Ts)) ^ 2 / 75) := by
  have hder : HasDerivAt (fun Ts ↦ (-kk) * ((es / (kk * Ts)) ^ 2 / 3 - 7 * (es / (kk * Ts)) ^ 4 / 450)) _ Ts :=
    (((((hasDerivAt_const _ es).fun_div ((hasDerivAt_id' _).const_mul kk) (by positivity)).fun_pow 2).div_const 3).fun_sub (((((hasDerivAt_const _ es).fun_div ((hasDerivAt_id' _).const_mul kk) (by positivity)).fun_pow 4).const_mul 7).div_const 450)).const_mul (-kk)
  rw [hder.deriv]
  grind

/-- For the truncated free energy w, the entropy term −Ts·ΔS = Ts·∂w/∂Ts at fixed es equals es²/(3·kk·Ts), which is −w_K, times the factor 1 − 7x²/50, where x = es/(kk·Ts). -/
theorem entropy_term_from_truncated_free_energy (kk Ts es : ℝ) (hkk : 0 < kk) (hTs : 0 < Ts) (hes : 0 < es) :
    Ts * deriv (fun Ts ↦ (-kk) * Ts * ((es / (kk * Ts)) ^ 2 / 3 - 7 * (es / (kk * Ts)) ^ 4 / 450)) Ts = es ^ 2 / (3 * kk * Ts) * (1 - 7 * (es / (kk * Ts)) ^ 2 / 50) := by
  have hder : HasDerivAt (fun Ts ↦ (-kk) * Ts * ((es / (kk * Ts)) ^ 2 / 3 - 7 * (es / (kk * Ts)) ^ 4 / 450)) _ Ts :=
    ((hasDerivAt_id' _).const_mul (-kk)).fun_mul (((((hasDerivAt_const _ es).fun_div ((hasDerivAt_id' _).const_mul kk) (by positivity)).fun_pow 2).div_const 3).fun_sub (((((hasDerivAt_const _ es).fun_div ((hasDerivAt_id' _).const_mul kk) (by positivity)).fun_pow 4).const_mul 7).div_const 450))
  rw [hder.deriv]
  grind

/-- The radial force obtained as minus the derivative of the Keesom free energy −Cs/rs⁶ with respect to the separation is −6·Cs/rs⁷. -/
theorem mean_force_from_keesom_free_energy (rs Cs : ℝ) (hrs : 0 < rs) (hCs : 0 < Cs) :
    -deriv (fun rs ↦ (-Cs) / rs ^ 6) rs = (-6) * Cs / rs ^ 7 := by
  have hder : HasDerivAt (fun rs ↦ (-Cs) / rs ^ 6) _ rs :=
    (hasDerivAt_const _ (-Cs)).fun_div ((hasDerivAt_id' _).fun_pow 6) (by positivity)
  rw [hder.deriv]
  field_simp
  ring

/-- Minus the derivative of the leading-order mean energy −2·Cs/rs⁶ with respect to the separation equals 12·w_K/rs, where w_K = −Cs/rs⁶. -/
theorem negative_gradient_of_leading_order_mean_energy (rs Cs : ℝ) (hrs : 0 < rs) (hCs : 0 < Cs) :
    -deriv (fun rs ↦ (-2) * Cs / rs ^ 6) rs = 12 * ((-Cs) / rs ^ 6) / rs := by
  have hder : HasDerivAt (fun rs ↦ (-2) * Cs / rs ^ 6) _ rs :=
    (hasDerivAt_const _ ((-2) * Cs)).fun_div ((hasDerivAt_id' _).fun_pow 6) (by positivity)
  rw [hder.deriv]
  field_simp
  ring

end TheKeesomInteractionFreeEnergyMean
